import Mathlib

/-!
# Charge-state energies and electron levels of interstitial hydrogen in silicon

An interstitial hydrogen atom in crystalline silicon can be positive, neutral or negative, and it exchanges electrons with a reservoir at the Fermi level m, measured from the valence-band maximum. A, B and C are the energies of the crystal with the defect in the positive, negative and neutral state, in this order, each with the atoms relaxed for that charge state. The energies that decide stability include the electrons exchanged with the reservoir: A + m for the positive state, B - m for the negative state and C for the neutral state. Two of them are equal when the Fermi level is at the corresponding relaxed electron level: C - A for the positive and neutral states (the +/0 level), and B - C for the neutral and negative states (the 0/− level).
-/

open Real

namespace ChargeStateEnergiesAndElectronLevels

/-- The stability energies of the positive and negative states, added together, minus twice that of the neutral state, equal the 0/− level minus the +/0 level. The Fermi level cancels. -/
theorem ion_energies_sub_twice_neutral_eq_level_separation (A B C m : ℝ) :
    A + m + (B - m) - 2 * C = B - C - (C - A) := by
  ring

/-- The stability energy of the positive state minus that of the negative state is twice the distance of the Fermi level above the mean of the +/0 and 0/− levels, counted as negative below the mean. -/
theorem ion_energy_difference_eq_twice_fermi_level_sub_mean_level (A B C m : ℝ) :
    A + m - (B - m) = 2 * (m - (C - A + (B - C)) / 2) := by
  ring

end ChargeStateEnergiesAndElectronLevels
